import Mathlib

/-!
# Wasted power in a cross-point array under half-voltage and third-voltage biasing

A cross-point array has m word lines and m bit lines (m is treated as real), resistance-free and held at fixed potentials, with identical cells at the crossings. In steady state, a cell's current I is an odd, strictly increasing function of its voltage, word-line minus bit-line potential. The selected cell's word line is at U > 0, its bit line at 0. Unselected word lines are at potential ua, unselected bit lines at ub. Half-voltage biasing sets ua = ub = U/2; third-voltage biasing sets ua = U/3, ub = 2U/3. Jh = I(U/2) and Jt = I(U/3) are cell currents. Wasted power is the power dissipated in the unselected cells. In a single-rail supply, lines of equal potential share a node; nodes delivering current draw it from a rail at U through dissipative regulators, and nodes absorbing current pass it to ground.
-/

open Real

namespace WastedPowerInACrossPoint

/-- The voltage U − ub of an unselected cell on the selected word line, plus the voltage ua of one on the selected bit line, minus the voltage ua − ub of a cell on neither line, equals U. -/
theorem unselected_cell_voltages_signed_sum (U ua ub : ℝ) (hU : 0 < U) :
    U - ub + ua - (ua - ub) = U := by
  ring

/-- The 2(m − 1) unselected cells on the two selected lines and the (m − 1)² cells on neither line add up to m² − 1. -/
theorem unselected_cell_counts_add_up (m : ℝ) (hm : 0 < m) :
    2 * (m - 1) + (m - 1) ^ 2 = m ^ 2 - 1 := by
  ring

/-- Under third-voltage biasing, the power (m − 1)·U·Jt that the selected word line's source supplies beyond the selected cell's power, plus the net power (m − 1)(m − 2)·Jt·(2U/3 − U/3) of the unselected lines' sources, equals the wasted power (m² − 1)·U·Jt/3. -/
theorem third_bias_source_terms_sum_to_wasted_power (U Jt m : ℝ) (hU : 0 < U) (hJt : 0 < Jt) (hm : 0 < m) :
    (m - 1) * U * Jt + (m - 1) * (m - 2) * Jt * (2 * U / 3 - U / 3) = (m ^ 2 - 1) * U * Jt / 3 := by
  ring

/-- The wasted power of third-voltage biasing, with (U/3)·Jt in each unselected cell, divided by the nonzero wasted power of half-voltage biasing, with (U/2)·Jh in each of 2(m − 1) cells, equals (m + 1)/(3·Jh/Jt). -/
theorem third_to_half_bias_wasted_power_ratio (U Jh Jt m : ℝ) (hU : 0 < U) (hJh : 0 < Jh) (hJt : 0 < Jt) (hm : 0 < m)
    (hne : 2 * (m - 1) * (U / 2) * Jh ≠ 0) :
    (2 * (m - 1) + (m - 1) ^ 2) * (U / 3) * Jt / (2 * (m - 1) * (U / 2) * Jh) = (m + 1) / (3 * Jh / Jt) := by
  grind

/-- Under third-voltage biasing with a single-rail supply, the rail power beyond the selected cell's power, (m − 1)²·U·Jt, minus the wasted power (m² − 1)·U·Jt/3 equals 2(m − 1)(m − 2)·U·Jt/3, the loss in the regulators. -/
theorem third_bias_excess_rail_power_minus_wasted_power (U Jt m : ℝ) (hU : 0 < U) (hJt : 0 < Jt) (hm : 0 < m) :
    (m - 1) ^ 2 * U * Jt - (m ^ 2 - 1) * U * Jt / 3 = 2 * (m - 1) * (m - 2) * U * Jt / 3 := by
  ring

end WastedPowerInACrossPoint
